import Mathlib

/-!
# Algebra of the mean squared inner product bounds for two-level screening plans

A screening experiment, for example on the removal rate in chemical-mechanical polishing, varies m factors in n runs. Each factor has two levels, coded −1 and +1, and gives one column of the n × m matrix X. The matrix W = XXᵀ has trace mn. The mean of the squared inner products over all pairs of different columns is (tr(W²) − mn²)/(m(m − 1)).

A column is balanced if it is high in half of the runs. If all columns are balanced, one eigenvalue of W is zero and the other n − 1 share the trace; without balance, all n may share it. For a given trace, tr(W²) is smallest when the eigenvalues that share it are equal, which gives the lower bounds used here. The symbols a1, a2 and a3 are the eigenvalues that share the trace in a case with three of them, all taken as positive.
-/

open Real

namespace AlgebraOfTheMeanSquaredInner

/-- The sum of the squares of three eigenvalues equals one third of the square of their sum, plus the squared deviations of the three from their mean. -/
theorem sum_sq_three_eigenvalues_eq_mean_part_add_sq_deviations (a1 a2 a3 : ℝ) (ha1 : 0 < a1) (ha2 : 0 < a2) (ha3 : 0 < a3) :
    a1 ^ 2 + a2 ^ 2 + a3 ^ 2 = (a1 + a2 + a3) ^ 2 / 3 + (a1 - (a1 + a2 + a3) / 3) ^ 2 + (a2 - (a1 + a2 + a3) / 3) ^ 2 + (a3 - (a1 + a2 + a3) / 3) ^ 2 := by
  ring

/-- With tr(W²) = m²n²/(n − 1), its value for n − 1 equal eigenvalues, the mean squared inner product of balanced columns is n²(m − n + 1)/((m − 1)(n − 1)). -/
theorem balanced_mean_sq_inner_product_bound_eq (m n : ℝ) (hm : 0 < m) (hn : 0 < n) (hne : m * (m - 1) ≠ 0) (hne1 : n - 1 ≠ 0)
    (hne2 : (m - 1) * (n - 1) ≠ 0) :
    (m ^ 2 * n ^ 2 / (n - 1) - m * n ^ 2) / (m * (m - 1)) = n ^ 2 * (m - n + 1) / ((m - 1) * (n - 1)) := by
  field_simp
  ring

/-- With tr(W²) = m²n²/n, its value for n equal eigenvalues, the mean squared inner product of columns that need not be balanced is n(m − n)/(m − 1). -/
theorem unrestricted_mean_sq_inner_product_bound_eq (m n : ℝ) (hm : 0 < m) (hn : 0 < n) (hne : m * (m - 1) ≠ 0) (hne1 : m - 1 ≠ 0) :
    (m ^ 2 * n ^ 2 / n - m * n ^ 2) / (m * (m - 1)) = n * (m - n) / (m - 1) := by
  field_simp

end AlgebraOfTheMeanSquaredInner
